import Mathlib

/-!
# Crossing duty factors of average, rms and peak current limits

A wire carries a periodic, rectangular, unipolar current. Its current density is uniform over the cross-section, equal to J₀ during the fraction r of each period (the duty factor) and zero for the rest. Three positive limits apply to this density: JA to its time average, JB to its root mean square (rms) and JP to its peak. Since the average is r·J₀ and the rms value is √r·J₀, the limits bound J₀ by JA/r, JB/√r and JP. The rms and peak bounds are equal at r = (JB/JP)², the average and rms bounds at r = (JA/JB)², and the average and peak bounds at r = JA/JP.
-/

open Real

namespace CrossingDutyFactorsOfAverageRms

/-- The product of the rms–peak and average–rms crossing duty factors equals the square of the average–peak crossing duty factor. -/
theorem rms_peak_crossing_mul_avg_rms_crossing_eq_avg_peak_crossing_sq (JA JB JP : ℝ) (hJA : 0 < JA) (hJB : 0 < JB) (hJP : 0 < JP) :
    (JB / JP) ^ 2 * (JA / JB) ^ 2 = (JA / JP) ^ 2 := by
  field_simp

/-- The ratio of the rms–peak crossing duty factor to the average–rms crossing duty factor is the square of JB²/(JA·JP). -/
theorem rms_peak_crossing_div_avg_rms_crossing (JA JB JP : ℝ) (hJA : 0 < JA) (hJB : 0 < JB) (hJP : 0 < JP) :
    (JB / JP) ^ 2 / (JA / JB) ^ 2 = (JB ^ 2 / (JA * JP)) ^ 2 := by
  field_simp

end CrossingDutyFactorsOfAverageRms
